import Mathlib

/-!
# White Bear mark II coefficients for a hard-sphere solvent

A hard body or a planar hard wall is in contact with a fluid of hard spheres of radius b, packing fraction x and number density rho. The solvation free energy of the body is taken as pressure × volume + surface tension × area + two curvature terms. The coefficients are premises, given by the closed forms of the White Bear mark II functional. Each is divided by kT: pW is the pressure, gW the surface tension at the surface of the body or wall, kW the coefficient of the integrated mean curvature (4πr for a sphere of radius r), and kbar the coefficient of the integrated Gaussian curvature (4π for a sphere). gcW is the closed form for the wall tension, also divided by kT, referred to the plane of closest approach of the sphere centres, a distance b from the wall surface into the fluid.
-/

open Real

namespace WhiteBearMarkIiCoefficientsFor

/-- For a hard sphere of the same radius as the solvent spheres, the four terms of the solvation free energy with the White Bear mark II coefficients add up to the Carnahan–Starling excess chemical potential, in units of kT. -/
theorem solvation_free_energy_of_solvent_sphere_eq_carnahan_starling (x b gW kW kbar rho pW : ℝ) (hx : 0 < x) (hb : 0 < b) (hne : (1 - x) ^ 2 ≠ 0)
    (hne1 : 1 - x ≠ 0) (hne2 : (1 - x) ^ 3 ≠ 0)
    (egW : gW = (x * (2 + 3 * x - 2 * x ^ 2) / (1 - x) ^ 2 - log (1 - x)) / (4 * π * b ^ 2))
    (ekW : kW = (x * (5 - x) / (1 - x) + 2 * log (1 - x)) / (4 * π * b))
    (ekbar : kbar = (-log (1 - x)) / (4 * π)) (erho : rho = 3 * x / (4 * π * b ^ 3))
    (epW : pW = rho * (1 + x + x ^ 2 - x ^ 3) / (1 - x) ^ 3) :
    4 * π * b ^ 3 / 3 * pW + 4 * π * b ^ 2 * gW + 4 * π * b * kW + 4 * π * kbar = x * (8 - 9 * x + 3 * x ^ 2) / (1 - x) ^ 3 := by
  subst epW erho ekbar ekW egW
  field_simp
  ring

/-- Subtracting the pressure times the solvent sphere radius from the White Bear mark II tension at the wall surface gives the closed form gcW for the tension at the plane of closest approach of the centres. -/
theorem wall_tension_shifted_to_centre_plane (x b gW gcW rho pW : ℝ) (hx : 0 < x) (hb : 0 < b) (hne : (1 - x) ^ 2 ≠ 0)
    (hne1 : (1 - x) ^ 3 ≠ 0)
    (egW : gW = (x * (2 + 3 * x - 2 * x ^ 2) / (1 - x) ^ 2 - log (1 - x)) / (4 * π * b ^ 2))
    (egcW : gcW = (-(x * (1 + 2 * x + 8 * x ^ 2 - 5 * x ^ 3) / (1 - x) ^ 3 + log (1 - x))) / (4 * π * b ^ 2))
    (erho : rho = 3 * x / (4 * π * b ^ 3))
    (epW : pW = rho * (1 + x + x ^ 2 - x ^ 3) / (1 - x) ^ 3) :
    gW - pW * b = gcW := by
  subst epW erho egcW egW
  grind

end WhiteBearMarkIiCoefficientsFor
